import Mathlib

/-!
# Reflection from a Layer with a Rough Buried Boundary

Light falls at normal incidence on an amorphous layer over a thick crystal. It is reflected at the flat surface and at the buried boundary. The surface has the reflection coefficient g0, seen from outside. All quantities here are real.

In the first theorem, x is the boundary's reflection coefficient r₁ times the round-trip factor E of the wave in the layer, and the reflected amplitude is (g0 + x)/(1 + g0·x).

In the second, two patches of equal area have the round-trip factors x and y. Their amplitudes are taken to first order in r₁, as g0 + g·x and g0 + g·y with g = (1 − g0²)·r₁.

In the third, x is the standard deviation of the Gaussian boundary depth, and g = k²(n² − κ²), with the vacuum wavenumber k and the layer's index n + iκ. Roughness multiplies the fringe amplitude by exp(−2g·x²).
-/

open Real

namespace ReflectionFromALayerWithA

/-- The derivative of the reflected amplitude with respect to x, taken at x = 0, is 1 − g0². -/
theorem deriv_reflected_amplitude_at_zero (g0 : ℝ) (hg0 : 0 < g0) (hne : 1 + g0 * 0 ≠ 0) :
    deriv (fun x ↦ (g0 + x) / (1 + g0 * x)) 0 = 1 - g0 ^ 2 := by
  have hder : HasDerivAt (fun x ↦ (g0 + x) / (1 + g0 * x)) _ 0 :=
    ((hasDerivAt_id' _).const_add g0).fun_div (((hasDerivAt_id' _).const_mul g0).const_add 1) (by positivity)
  rw [hder.deriv]
  ring

/-- For two patches of equal area, the mean of the squared amplitudes minus the square of the mean amplitude is g²(x − y)²/4. -/
theorem mean_reflectance_sub_sq_mean_amplitude (g0 x y g : ℝ) (hg0 : 0 < g0) (hx : 0 < x) (hy : 0 < y) (hg : 0 < g) :
    ((g0 + g * x) ^ 2 + (g0 + g * y) ^ 2) / 2 - (g0 + g * (x + y) / 2) ^ 2 = g ^ 2 * (x - y) ^ 2 / 4 := by
  ring

/-- The derivative of the roughness factor with respect to the depth spread x is −4g·x times the factor itself. -/
theorem deriv_roughness_factor (x g : ℝ) (hx : 0 < x) (hg : 0 < g) :
    deriv (fun x ↦ exp ((-2) * g * x ^ 2)) x = (-4) * g * x * exp ((-2) * g * x ^ 2) := by
  have hder : HasDerivAt (fun x ↦ exp ((-2) * g * x ^ 2)) _ x :=
    (((hasDerivAt_id' _).fun_pow 2).const_mul ((-2) * g)).exp
  rw [hder.deriv]
  ring

end ReflectionFromALayerWithA
